import Mathlib

/-!
# Electron multiplication and spurious charge in a gain register

In a gain register, electrons are multiplied stage by stage. The stages are approximated by a continuous process in which every electron doubles independently at rate L per stage, so the mean gain over m stages is exp(L·m).

In the first theorem, one electron has m stages still ahead of it. Its output of n electrons is described by the mean of exp(−s·n), where s is the Laplace variable; the formula for this mean is 1/(1 + exp(L·m)·(exp(s) − 1)).

In the second theorem, m is the number of stages already passed by an initially empty packet. Spurious electrons arrive at a small rate b per stage, and only the first order in b is kept. The probability of finding five electrons, divided by b/L, is then (1 − exp(−L·m))⁵/5.
-/

open Real

namespace ElectronMultiplicationAndSpuriousChargeIn

/-- The formula φ for the mean of exp(−s·n) over the output of one electron satisfies dφ/dm = −L·φ·(1 − φ), where m is the number of stages ahead. -/
theorem single_electron_transform_satisfies_doubling_equation (s L m : ℝ) (hs : 0 < s) (hL : 0 < L) (hm : 0 < m)
    (hne : 1 + exp (L * m) * (exp s - 1) ≠ 0) :
    deriv (fun m ↦ 1 / (1 + exp (L * m) * (exp s - 1))) m = (-L) * (1 / (1 + exp (L * m) * (exp s - 1))) * (1 - 1 / (1 + exp (L * m) * (exp s - 1))) := by
  have hder : HasDerivAt (fun m ↦ 1 / (1 + exp (L * m) * (exp s - 1))) _ m :=
    (hasDerivAt_const _ 1).fun_div ((((hasDerivAt_id' _).const_mul L).exp.mul_const (exp s - 1)).const_add 1) hne
  rw [hder.deriv]
  field_simp
  ring

/-- The scaled probability of five electrons in the packet changes with the number of stages passed at a rate equal to the inflow from four-electron packets minus the outflow from five-electron packets, both by doubling. -/
theorem five_electron_probability_satisfies_balance_equation (L m : ℝ) (hL : 0 < L) (hm : 0 < m) :
    deriv (fun m ↦ (1 - exp ((-L) * m)) ^ 5 / 5) m = L * (1 - exp ((-L) * m)) ^ 4 - L * (1 - exp ((-L) * m)) ^ 5 := by
  have hder : HasDerivAt (fun m ↦ (1 - exp ((-L) * m)) ^ 5 / 5) _ m :=
    ((((hasDerivAt_id' _).const_mul (-L)).exp.const_sub 1).fun_pow 5).div_const 5
  rw [hder.deriv]
  ring

end ElectronMultiplicationAndSpuriousChargeIn
